import Mathlib

/-!
# Radial Dirac equation: charge conjugation, free solutions and a one-function kinetic balance basis

In atomic units, with light speed cs, angular quantum number κ=kap and D(κ)=d/dr+κ/r, the radial Dirac Hamiltonian H(κ,V) maps (P,Q) to ((V+cs²)P − cs·D(−κ)Q, cs·D(κ)P + (V−cs²)Q). These components are topH and botH for the test functions P=Pt, Q=Qt, V=Vt.

For free motion with wave number k, Ek is the energy including rest energy, etak=cs·k/(Ek+cs²), rj0=r·j₀(kr) and rj1=r·j₁(kr), with spherical Bessel functions j₀, j₁.

In a sphere of radius L, u is a trial function with normalization constant nrm; wm=D(−1)u, wp=D(+1)u, ym=D(+1)wm, yp=D(−1)wp. The dual kinetic balance basis at κ=−1, V=0 consists of (u, wm/(2cs)) and (wp/(2cs), u). The values of the integrals Ka=‖wm‖², Kb=‖wp‖², Ga=⟨wm|yp⟩ are premises. After normalizing these spinors, the Hamiltonian matrix has diagonal elements Aa, −Ab and squared off-diagonal element gsq; Ms=(Aa+Ab)/2, and dls is the level shift from that coupling.
-/

open Real

namespace RadialDiracEquationChargeConjugationFree

/-- For P = r²·exp(−r), Q = sin r and V = 1/(1+r), the upper component of H(−κ,−V) applied to the swapped pair (Q,P) is minus the lower component of H(κ,V) applied to (P,Q). -/
theorem charge_conjugation_upper_component_for_test_functions (r cs kap Pt Qt Vt botH : ℝ) (hr : 0 < r) (hcs : 0 < cs) (ePt : Pt = r ^ 2 * exp (-r))
    (eQt : Qt = sin r) (eVt : Vt = 1 / (1 + r))
    (ebotH : botH = cs * (deriv (fun r ↦ r ^ 2 * exp (-r)) r + kap * Pt / r) + (Vt - cs ^ 2) * Qt) :
    ((-Vt) + cs ^ 2) * Qt - cs * (deriv (fun r ↦ r ^ 2 * exp (-r)) r + kap * Pt / r) = -botH := by
  subst ebotH eVt eQt ePt
  have hder : HasDerivAt (fun r ↦ r ^ 2 * exp (-r)) _ r :=
    ((hasDerivAt_id' _).fun_pow 2).fun_mul (hasDerivAt_id' _).fun_neg.exp
  rw [hder.deriv]
  ring

/-- For P = r²·exp(−r), Q = sin r and V = 1/(1+r), the lower component of H(−κ,−V) applied to the swapped pair (Q,P) is minus the upper component of H(κ,V) applied to (P,Q). -/
theorem charge_conjugation_lower_component_for_test_functions (r cs kap Pt Qt Vt topH : ℝ) (hr : 0 < r) (hcs : 0 < cs) (ePt : Pt = r ^ 2 * exp (-r))
    (eQt : Qt = sin r) (eVt : Vt = 1 / (1 + r))
    (etopH : topH = (Vt + cs ^ 2) * Pt - cs * (deriv (fun r ↦ sin r) r - kap * Qt / r)) :
    cs * (deriv (fun r ↦ sin r) r - kap * Qt / r) + ((-Vt) - cs ^ 2) * Pt = -topH := by
  subst etopH eVt eQt ePt
  have hder : HasDerivAt (fun r ↦ sin r) _ r :=
    (hasDerivAt_id' _).sin
  rw [hder.deriv]
  ring

/-- The pair (rj0, −etak·rj1) satisfies the lower row of the free radial Dirac equation with κ = −1 and energy Ek. -/
theorem free_s_half_spinor_satisfies_lower_dirac_equation (r cs k Ek etak rj0 rj1 : ℝ) (hr : 0 < r) (hcs : 0 < cs) (hk : 0 < k)
    (eEk : Ek = √(cs ^ 4 + cs ^ 2 * k ^ 2)) (eetak : etak = cs * k / (Ek + cs ^ 2))
    (erj0 : rj0 = sin (k * r) / k) (erj1 : rj1 = sin (k * r) / (k ^ 2 * r) - cos (k * r) / k) :
    cs * (deriv (fun r ↦ sin (k * r) / k) r - rj0 / r) + cs ^ 2 * etak * rj1 = (-Ek) * etak * rj1 := by
  subst erj1 erj0 eetak eEk
  have hder : HasDerivAt (fun r ↦ sin (k * r) / k) _ r :=
    ((hasDerivAt_id' _).const_mul k).sin.div_const k
  rw [hder.deriv]
  field_simp
  ring

/-- The pair (rj1, etak·rj0) satisfies the lower row of the free radial Dirac equation with κ = +1 and energy Ek. -/
theorem free_p_half_spinor_satisfies_lower_dirac_equation (r cs k Ek etak rj0 rj1 : ℝ) (hr : 0 < r) (hcs : 0 < cs) (hk : 0 < k)
    (eEk : Ek = √(cs ^ 4 + cs ^ 2 * k ^ 2)) (eetak : etak = cs * k / (Ek + cs ^ 2))
    (erj0 : rj0 = sin (k * r) / k) (erj1 : rj1 = sin (k * r) / (k ^ 2 * r) - cos (k * r) / k) :
    cs * (deriv (fun r ↦ sin (k * r) / (k ^ 2 * r) - cos (k * r) / k) r + rj1 / r) - cs ^ 2 * etak * rj0 = Ek * etak * rj0 := by
  subst erj1 erj0 eetak eEk
  have hder : HasDerivAt (fun r ↦ sin (k * r) / (k ^ 2 * r) - cos (k * r) / k) _ r :=
    (((hasDerivAt_id' _).const_mul k).sin.fun_div ((hasDerivAt_id' _).const_mul (k ^ 2)) (by positivity)).fun_sub (((hasDerivAt_id' _).const_mul k).cos.div_const k)
  rw [hder.deriv]
  field_simp
  ring

/-- With x = r/L, applying D(−1) to the trial function u = nrm·x²(1−x)² gives (nrm/L)·x(1−x)(1−3x). -/
theorem d_minus_of_trial_function (r L nrm u wm : ℝ) (hr : 0 < r) (hL : 0 < L) (enrm : nrm = √(630 / L))
    (eu : u = nrm * (r / L) ^ 2 * (1 - r / L) ^ 2)
    (ewm : wm = nrm / L * (r / L) * (1 - r / L) * (1 - 3 * r / L)) :
    deriv (fun r ↦ √(630 / L) * (r / L) ^ 2 * (1 - r / L) ^ 2) r - u / r = wm := by
  subst ewm eu enrm
  have hder : HasDerivAt (fun r ↦ √(630 / L) * (r / L) ^ 2 * (1 - r / L) ^ 2) _ r :=
    ((((hasDerivAt_id' _).div_const L).fun_pow 2).const_mul (√(630 / L))).fun_mul ((((hasDerivAt_id' _).div_const L).const_sub 1).fun_pow 2)
  rw [hder.deriv]
  grind

/-- With x = r/L, applying D(+1) to the trial function u = nrm·x²(1−x)² gives (nrm/L)·x(1−x)(3−5x). -/
theorem d_plus_of_trial_function (r L nrm u wp : ℝ) (hr : 0 < r) (hL : 0 < L) (enrm : nrm = √(630 / L))
    (eu : u = nrm * (r / L) ^ 2 * (1 - r / L) ^ 2)
    (ewp : wp = nrm / L * (r / L) * (1 - r / L) * (3 - 5 * r / L)) :
    deriv (fun r ↦ √(630 / L) * (r / L) ^ 2 * (1 - r / L) ^ 2) r + u / r = wp := by
  subst ewp eu enrm
  have hder : HasDerivAt (fun r ↦ √(630 / L) * (r / L) ^ 2 * (1 - r / L) ^ 2) _ r :=
    ((((hasDerivAt_id' _).div_const L).fun_pow 2).const_mul (√(630 / L))).fun_mul ((((hasDerivAt_id' _).div_const L).const_sub 1).fun_pow 2)
  rw [hder.deriv]
  grind

/-- With x = r/L, applying D(+1) to wm = D(−1)u gives (nrm/L²)·(2−12x+12x²). -/
theorem d_plus_d_minus_of_trial_function (r L nrm wm ym : ℝ) (hr : 0 < r) (hL : 0 < L) (enrm : nrm = √(630 / L))
    (ewm : wm = nrm / L * (r / L) * (1 - r / L) * (1 - 3 * r / L))
    (eym : ym = nrm / L ^ 2 * (2 - 12 * r / L + 12 * (r / L) ^ 2)) :
    deriv (fun r ↦ √(630 / L) / L * (r / L) * (1 - r / L) * (1 - 3 * r / L)) r + wm / r = ym := by
  subst eym ewm enrm
  have hder : HasDerivAt (fun r ↦ √(630 / L) / L * (r / L) * (1 - r / L) * (1 - 3 * r / L)) _ r :=
    ((((hasDerivAt_id' _).div_const L).const_mul (√(630 / L) / L)).fun_mul (((hasDerivAt_id' _).div_const L).const_sub 1)).fun_mul ((((hasDerivAt_id' _).const_mul 3).div_const L).const_sub 1)
  rw [hder.deriv]
  field_simp
  ring

/-- With x = r/L, applying D(−1) to wp = D(+1)u gives (nrm/L²)·(10x²−8x). -/
theorem d_minus_d_plus_of_trial_function (r L nrm wp yp : ℝ) (hr : 0 < r) (hL : 0 < L) (enrm : nrm = √(630 / L))
    (ewp : wp = nrm / L * (r / L) * (1 - r / L) * (3 - 5 * r / L))
    (eyp : yp = nrm / L ^ 2 * (10 * (r / L) ^ 2 - 8 * r / L)) :
    deriv (fun r ↦ √(630 / L) / L * (r / L) * (1 - r / L) * (3 - 5 * r / L)) r - wp / r = yp := by
  subst eyp ewp enrm
  have hder : HasDerivAt (fun r ↦ √(630 / L) / L * (r / L) * (1 - r / L) * (3 - 5 * r / L)) _ r :=
    ((((hasDerivAt_id' _).div_const L).const_mul (√(630 / L) / L)).fun_mul (((hasDerivAt_id' _).div_const L).const_sub 1)).fun_mul ((((hasDerivAt_id' _).const_mul 5).div_const L).const_sub 3)
  rw [hder.deriv]
  field_simp
  ring

/-- The expressions Aa + dls and −Ab − dls for the two dual kinetic balance levels at κ = −1 add up to the trace of the normalized Hamiltonian matrix. This trace is the sum of the unnormalized diagonal elements cs² + 3Ka/4 and −cs² − 3Kb/4, each divided by the squared norm of its spinor. -/
theorem dual_balance_level_sum_equals_trace (L cs Ka Aa Kb Ab Ms Ga gsq dls : ℝ) (hL : 0 < L) (hcs : 0 < cs) (eKa : Ka = 12 / L ^ 2)
    (eAa : Aa = cs ^ 2 + Ka / 2 / (1 + Ka / (4 * cs ^ 2))) (eKb : Kb = 24 / L ^ 2)
    (eAb : Ab = cs ^ 2 + Kb / 2 / (1 + Kb / (4 * cs ^ 2))) (eMs : Ms = (Aa + Ab) / 2)
    (eGa : Ga = 21 / L ^ 3)
    (egsq : gsq = Ga ^ 2 / (16 * cs ^ 2 * (1 + Ka / (4 * cs ^ 2)) * (1 + Kb / (4 * cs ^ 2))))
    (edls : dls = gsq / (Ms + √(Ms ^ 2 + gsq))) :
    Aa + dls + ((-Ab) - dls) = (cs ^ 2 + 3 * Ka / 4) / (1 + Ka / (4 * cs ^ 2)) + ((-cs ^ 2) - 3 * Kb / 4) / (1 + Kb / (4 * cs ^ 2)) := by
  subst edls egsq eGa eMs eAb eKb eAa eKa
  field_simp
  ring

end RadialDiracEquationChargeConjugationFree
